import Mathlib

/-!
# Relaxation of charged oxide defects during cooling

A thermal oxide on silicon contains charged defects and is cooled at a constant rate R, with the ramp continued to T = 0. The defect density relaxes towards its equilibrium value at the rate r(T) = ν·exp(−E/kT), with attempt rate ν, barrier E and Boltzmann constant k. The variable y is E/kT. The variable w is the number of relaxation times still ahead at temperature T, that is 1/R times the integral of r from 0 to T, and b is its value at the start of cooling. The equilibrium density is assumed to be proportional to w and equals a·w, with a constant a. Nsol is the areal density of charged defects at w, given by a·(w + 1) − a·exp(w − b).
-/

open Real

namespace RelaxationOfChargedOxideDefectsDuring

/-- For positive y = E/kT, the derivative of −exp(−y)/y² with respect to y is exp(−y)/y² + 2·exp(−y)/y³. -/
theorem deriv_neg_exp_neg_div_sq (y : ℝ) (hy : 0 < y) :
    deriv (fun y ↦ (-exp (-y)) / y ^ 2) y = exp (-y) / y ^ 2 + 2 * exp (-y) / y ^ 3 := by
  have hder : HasDerivAt (fun y ↦ (-exp (-y)) / y ^ 2) _ y :=
    (hasDerivAt_id' _).fun_neg.exp.fun_neg.fun_div ((hasDerivAt_id' _).fun_pow 2) (by positivity)
  rw [hder.deriv]
  field_simp
  ring

/-- The derivative of the defect density a·(w + 1) − a·exp(w − b) with respect to the number w of remaining relaxation times equals the defect density minus its equilibrium value a·w. -/
theorem defect_density_satisfies_relaxation_equation (w a b Nsol : ℝ) (hw : 0 < w) (ha : 0 < a) (hb : 0 < b)
    (eNsol : Nsol = a * (w + 1) - a * exp (w - b)) :
    deriv (fun w ↦ a * (w + 1) - a * exp (w - b)) w = Nsol - a * w := by
  subst eNsol
  have hder : HasDerivAt (fun w ↦ a * (w + 1) - a * exp (w - b)) _ w :=
    (((hasDerivAt_id' _).add_const 1).const_mul a).fun_sub (((hasDerivAt_id' _).sub_const b).exp.const_mul a)
  rw [hder.deriv]
  ring

/-- At the start of cooling, where w = b, the defect density a·(w + 1) − a·exp(w − b) equals the equilibrium density a·b. -/
theorem defect_density_at_start_eq_equilibrium (a b : ℝ) (ha : 0 < a) (hb : 0 < b) :
    a * (b + 1) - a * exp (b - b) = a * b := by
  simp
  ring

end RelaxationOfChargedOxideDefectsDuring
